import Mathlib

/-!
# Flow, stall gradient and optimum gap in the groove of a Siegbahn drag stage

In a Siegbahn stage, a rotating disc drags gas along a groove of width w; h is the floor-to-disc gap, y the height above the floor, and eta = y/h. With x running along the groove, U is the disc's x-velocity and G the pressure gradient ∂p/∂x; mu is the viscosity. The gas is Newtonian and isothermal, without wall slip or body forces. Flow is steady, laminar, locally incompressible and fully developed in a straight segment with h ≪ w. The theorems take as given the resulting x-velocity u(y) = U·y/h − G·y·(h−y)/(2·mu) and volume flow Q = w·U·h/2 − w·G·h³/(12·mu). Gs = 6·mu·U/h² is the stall gradient, hop = √(2·mu·U/G) the optimum gap (largest Q at fixed G), and xi = h/hop. Qf is a prescribed volume flow, and Gq the pressure gradient at that flow.
-/

open Real

namespace FlowStallGradientAndOptimumGap

/-- The velocity profile u(y) is zero at the groove floor, y = 0, as no slip requires. -/
theorem velocity_vanishes_at_floor (h U G mu : ℝ) (hh : 0 < h) (hU : 0 < U) (hG : 0 < G) (hmu : 0 < mu) :
    U * 0 / h - G * 0 * (h - 0) / (2 * mu) = 0 := by
  ring

/-- At the disc, y = h, the velocity profile u(y) equals U, the disc's velocity component along the groove. -/
theorem velocity_at_disc_equals_disc_velocity (h U G mu : ℝ) (hh : 0 < h) (hU : 0 < U) (hG : 0 < G) (hmu : 0 < mu) :
    U * h / h - G * h * (h - h) / (2 * mu) = U := by
  field_simp
  ring

/-- At the pressure gradient Gs = 6·mu·U/h², the net volume flow Q is zero. -/
theorem net_flow_vanishes_at_stall_gradient (h U mu w Gs : ℝ) (hh : 0 < h) (hU : 0 < U) (hmu : 0 < mu) (hw : 0 < w)
    (eGs : Gs = 6 * mu * U / h ^ 2) :
    w * U * h / 2 - w * Gs * h ^ 3 / (12 * mu) = 0 := by
  subst eGs
  field_simp
  ring

/-- At the stall gradient, the velocity along the groove at height y = eta·h is U·eta·(3·eta − 2). -/
theorem velocity_profile_at_stall (h U mu eta Gs : ℝ) (hh : 0 < h) (hU : 0 < U) (hmu : 0 < mu) (heta : 0 < eta)
    (eGs : Gs = 6 * mu * U / h ^ 2) :
    U * (eta * h) / h - Gs * (eta * h) * (h - eta * h) / (2 * mu) = U * eta * (3 * eta - 2) := by
  subst eGs
  field_simp
  ring

/-- At the gap hop = √(2·mu·U/G), the net volume flow Q equals w·U·hop/3. -/
theorem net_flow_at_optimum_gap (U G mu w hop : ℝ) (hU : 0 < U) (hG : 0 < G) (hmu : 0 < mu) (hw : 0 < w)
    (ehop : hop = √(2 * mu * U / G)) :
    w * U * hop / 2 - w * G * hop ^ 3 / (12 * mu) = w * U * hop / 3 := by
  subst ehop
  grind

/-- At fixed gap, the derivative of the product G·Q with respect to G vanishes at half the stall gradient, G = Gs/2. -/
theorem gradient_times_flow_stationary_at_half_stall (h U mu w Gs : ℝ) (hh : 0 < h) (hU : 0 < U) (hmu : 0 < mu) (hw : 0 < w)
    (eGs : Gs = 6 * mu * U / h ^ 2) :
    deriv (fun G ↦ G * (w * U * h / 2 - w * G * h ^ 3 / (12 * mu))) (Gs / 2) = 0 := by
  subst eGs
  have hder : HasDerivAt (fun G ↦ G * (w * U * h / 2 - w * G * h ^ 3 / (12 * mu))) _ (6 * mu * U / h ^ 2 / 2) :=
    (hasDerivAt_id' _).fun_mul (((((hasDerivAt_id' _).const_mul w).mul_const (h ^ 3)).div_const (12 * mu)).const_sub (w * U * h / 2))
  rw [hder.deriv]
  field_simp
  ring

/-- The velocity slope du/dy at the groove floor is U/h − G·h/(2·mu). -/
theorem velocity_slope_at_floor (h U G mu : ℝ) (hh : 0 < h) (hU : 0 < U) (hG : 0 < G) (hmu : 0 < mu) :
    deriv (fun y ↦ U * y / h - G * y * (h - y) / (2 * mu)) 0 = U / h - G * h / (2 * mu) := by
  have hder : HasDerivAt (fun y ↦ U * y / h - G * y * (h - y) / (2 * mu)) _ 0 :=
    (((hasDerivAt_id' _).const_mul U).div_const h).fun_sub ((((hasDerivAt_id' _).const_mul G).fun_mul ((hasDerivAt_id' _).const_sub h)).div_const (2 * mu))
  rw [hder.deriv]
  ring

/-- With the pressure gradient written as G = 2·mu·U·xi²/h², the velocity along the groove at height y = eta·h is U·eta·(1 − xi² + xi²·eta). -/
theorem velocity_profile_in_terms_of_gap_ratio (h U mu xi eta : ℝ) (hh : 0 < h) (hU : 0 < U) (hmu : 0 < mu) (hxi : 0 < xi)
    (heta : 0 < eta) :
    U * (eta * h) / h - 2 * mu * U * xi ^ 2 / h ^ 2 * (eta * h) * (h - eta * h) / (2 * mu) = U * eta * (1 - xi ^ 2 + xi ^ 2 * eta) := by
  field_simp
  ring

/-- The expression (3·xi − xi³)/2, which is the flow relative to that at the optimum gap, equals 1 minus the loss term (xi − 1)²·(xi + 2)/2. -/
theorem relative_flow_as_one_minus_loss (xi : ℝ) (hxi : 0 < xi) :
    (3 * xi - xi ^ 3) / 2 = 1 - (xi - 1) ^ 2 * (xi + 2) / 2 := by
  ring

/-- At the pressure gradient Gq = 6·mu·U/h² − 12·mu·Qf/(w·h³), the net volume flow Q equals the prescribed flow Qf. -/
theorem gradient_delivers_prescribed_flow (h U mu w Qf Gq : ℝ) (hh : 0 < h) (hU : 0 < U) (hmu : 0 < mu) (hw : 0 < w) (hQf : 0 < Qf)
    (eGq : Gq = 6 * mu * U / h ^ 2 - 12 * mu * Qf / (w * h ^ 3)) :
    w * U * h / 2 - w * Gq * h ^ 3 / (12 * mu) = Qf := by
  subst eGq
  field_simp
  ring

/-- At fixed flow Qf, the derivative of the pressure gradient 6·mu·U/h² − 12·mu·Qf/(w·h³) with respect to the gap h is (12·mu/h⁴)·(3·Qf/w − U·h). -/
theorem gap_derivative_of_gradient_at_fixed_flow (h U mu w Qf : ℝ) (hh : 0 < h) (hU : 0 < U) (hmu : 0 < mu) (hw : 0 < w) (hQf : 0 < Qf) :
    deriv (fun h ↦ 6 * mu * U / h ^ 2 - 12 * mu * Qf / (w * h ^ 3)) h = 12 * mu / h ^ 4 * (3 * Qf / w - U * h) := by
  have hder : HasDerivAt (fun h ↦ 6 * mu * U / h ^ 2 - 12 * mu * Qf / (w * h ^ 3)) _ h :=
    ((hasDerivAt_const _ (6 * mu * U)).fun_div ((hasDerivAt_id' _).fun_pow 2) (by positivity)).fun_sub ((hasDerivAt_const _ (12 * mu * Qf)).fun_div (((hasDerivAt_id' _).fun_pow 3).const_mul w) (by positivity))
  rw [hder.deriv]
  field_simp
  ring

/-- For the prescribed flow Qf = w·U·h/3, that is, a mean velocity of U/3, the pressure gradient 6·mu·U/h² − 12·mu·Qf/(w·h³) equals 2·mu·U/h². -/
theorem gradient_when_mean_velocity_is_third_of_disc_velocity (h U mu w : ℝ) (hh : 0 < h) (hU : 0 < U) (hmu : 0 < mu) (hw : 0 < w) :
    6 * mu * U / h ^ 2 - 12 * mu * (w * U * h / 3) / (w * h ^ 3) = 2 * mu * U / h ^ 2 := by
  field_simp
  ring

end FlowStallGradientAndOptimumGap
